import Mathlib

/-!
# Phase wave and compressibility of a neutral paired Fermi superfluid

A neutral superfluid of paired fermions is treated in mean-field theory at zero temperature, with the Fermi surface replaced by two points per axis. In three dimensions, x, xb, xc are Cartesian coordinates, t is time and sv is the Fermi speed v_F. For a solution differing from the ground state by phases alone, the particle phase α at a Fermi point with velocity v obeys ∂α/∂t + v·∇α = 0. Here sin((x + xb + xc)/√3 − sv·t/√3) is a phase wave of unit wave number travelling along the diagonal with speed sv/√3.

Further, xi is the energy ξ counted from the chemical potential, Dl the gap Δ₀, and En the quasiparticle energy E = √(ξ² + Δ₀²). The density is (ν/2)∫(1 − ξ/E)dξ up to a constant, with ν the constant density of states for both spins. Raising the chemical potential lowers every ξ equally.
-/

open Real

namespace PhaseWaveAndCompressibilityOfA

/-- For positive coordinates, time and Fermi speed, the diagonal wave α = sin((x + xb + xc)/√3 − sv·t/√3) satisfies ∂α/∂t = −sv ∂α/∂xb. This is the phase condition at the Fermi point with velocity +sv along the xb axis. -/
theorem diagonal_sine_wave_satisfies_transport_equation_along_axis (x t sv xb xc : ℝ) (hx : 0 < x) (ht : 0 < t) (hsv : 0 < sv) (hxb : 0 < xb) (hxc : 0 < xc) :
    deriv (fun t ↦ sin ((x + xb + xc) / √3 - sv * t / √3)) t = (-sv) * deriv (fun xb ↦ sin ((x + xb + xc) / √3 - sv * t / √3)) xb := by
  have hder1 : HasDerivAt (fun t ↦ sin ((x + xb + xc) / √3 - sv * t / √3)) _ t :=
    ((((hasDerivAt_id' _).const_mul sv).div_const (√3)).const_sub ((x + xb + xc) / √3)).sin
  have hder2 : HasDerivAt (fun xb ↦ sin ((x + xb + xc) / √3 - sv * t / √3)) _ xb :=
    (((((hasDerivAt_id' _).const_add x).add_const xc).div_const (√3)).sub_const (sv * t / √3)).sin
  rw [hder1.deriv, hder2.deriv]
  ring

/-- For ξ > 0 and Δ₀ > 0, minus the derivative of the occupation factor 1 − ξ/E with respect to ξ at fixed Δ₀ equals Δ₀²/E³, the integrand of the compressibility. -/
theorem neg_deriv_occupation_eq_gap_sq_div_energy_cubed (xi Dl En : ℝ) (hxi : 0 < xi) (hDl : 0 < Dl) (eEn : En = √(xi ^ 2 + Dl ^ 2)) :
    -deriv (fun xi ↦ 1 - xi / √(xi ^ 2 + Dl ^ 2)) xi = Dl ^ 2 / En ^ 3 := by
  subst eEn
  have hder : HasDerivAt (fun xi ↦ 1 - xi / √(xi ^ 2 + Dl ^ 2)) _ xi :=
    ((hasDerivAt_id' _).fun_div ((((hasDerivAt_id' _).fun_pow 2).add_const (Dl ^ 2)).sqrt (by positivity)) (by positivity)).const_sub 1
  rw [hder.deriv]
  field_simp
  rw [Real.sq_sqrt (by positivity)]
  ring

end PhaseWaveAndCompressibilityOfA
